import Mathlib

/-!
# Tangential frequency and rotor constant of the E⊗(e+e) Jahn–Teller system near its limits

An orbital doublet couples linearly to two harmonic e vibrations with frequencies ω₁ < ω₂ and Jahn–Teller energies E₁ and E₂, with E_JT = E₁ + E₂. Quadratic and spin–orbit coupling are neglected. Coupling is strong (E_JT ≫ ħω₁), and motion stays on the lower adiabatic sheet, whose minima form a ring.

In the theorems, ps is the hard mode's share E₂/E_JT, rs is the frequency ratio ω₂/ω₁, and z is 1/rs². With s = 1 − ps + ps/rs², two results are taken as premises: the vibration tangential to the ring has frequency Ω = ω₂√s, and pseudorotation along the ring has rotor constant B = B₁/s, where B₁ = (ħω₁)²/(4E_JT). The theorems compute derivatives of these expressions, giving first-order coefficients for ps → 0, rs → 1 and rs → ∞ (z → 0).
-/

open Real

namespace TangentialFrequencyAndRotorConstantOf

/-- For rs > 0, the derivative of Ω/ω₂ = √(1 − ps + ps/rs²) with respect to the hard mode's share ps, at ps = 0, is −(1 − 1/rs²)/2. -/
theorem tangential_frequency_slope_at_zero_hard_mode_share (rs : ℝ) (hrs : 0 < rs) :
    deriv (fun ps ↦ √(1 - ps + ps / rs ^ 2)) 0 = (-(1 - 1 / rs ^ 2)) / 2 := by
  have hder : HasDerivAt (fun ps ↦ √(1 - ps + ps / rs ^ 2)) _ 0 :=
    (((hasDerivAt_id' _).const_sub 1).fun_add ((hasDerivAt_id' _).div_const (rs ^ 2))).sqrt (by positivity)
  rw [hder.deriv]
  simp
  ring

/-- For ps > 0, the derivative of B/B₁ = 1/(1 − ps + ps/rs²) with respect to the frequency ratio rs, at rs = 1, is 2·ps. -/
theorem rotor_constant_slope_at_equal_frequencies (ps : ℝ) (hps : 0 < ps) (hne : 1 - ps + ps / 1 ^ 2 ≠ 0) :
    deriv (fun rs ↦ 1 / (1 - ps + ps / rs ^ 2)) 1 = 2 * ps := by
  have hder : HasDerivAt (fun rs ↦ 1 / (1 - ps + ps / rs ^ 2)) _ 1 :=
    (hasDerivAt_const _ 1).fun_div (((hasDerivAt_const _ ps).fun_div ((hasDerivAt_id' _).fun_pow 2) (by positivity)).const_add (1 - ps)) (by positivity)
  rw [hder.deriv]
  ring

/-- For ps > 0 and ps ≠ 1, the rotor constant in units of B₁/(1 − ps), namely (1 − ps)/(1 − ps + ps·z), has derivative −ps/(1 − ps) with respect to z = 1/rs² at z = 0. -/
theorem rotor_constant_slope_in_inverse_square_frequency_ratio (ps : ℝ) (hps : 0 < ps) (hne : 1 - ps + ps * 0 ≠ 0) (hne1 : 1 - ps ≠ 0) :
    deriv (fun z ↦ (1 - ps) / (1 - ps + ps * z)) 0 = (-ps) / (1 - ps) := by
  have hder : HasDerivAt (fun z ↦ (1 - ps) / (1 - ps + ps * z)) _ 0 :=
    (hasDerivAt_const _ (1 - ps)).fun_div (((hasDerivAt_id' _).const_mul ps).const_add (1 - ps)) (by positivity)
  rw [hder.deriv]
  grind

end TangentialFrequencyAndRotorConstantOf
